import Mathlib

/-!
# Direct flux of sputtered atoms at the floor centre of a round via

Sputtered atoms arrive at a wafer with a round, vertical-walled via of depth H0 and diameter W0. Their velocity distribution above the wafer is steady, uniform and isotropic; they fly straight without collisions and stay where they first land. An auxiliary sphere of radius rs = (H0² + W0²/4)/(2·H0) touches the floor plane at the floor centre and has its centre on the via axis above that point. The part of the sphere above the plane of the mouth is a cap, whose share of the sphere's area is 1 − H0/(2·rs). In this model, that share is the flux ratio J/J₀, where J is the number of atoms landing per unit area and time at the floor centre and J₀ is the same quantity on the open wafer surface.
-/

open Real

namespace DirectFluxOfSputteredAtomsAt

/-- The sphere of radius rs that touches the floor plane at the floor centre passes through the rim of the mouth, at height H0 and distance W0/2 from the axis. -/
theorem sphere_passes_through_via_rim (H0 W0 rs : ℝ) (hH0 : 0 < H0) (hW0 : 0 < W0)
    (ers : rs = (H0 ^ 2 + W0 ^ 2 / 4) / (2 * H0)) :
    W0 ^ 2 / 4 + (H0 - rs) ^ 2 = rs ^ 2 := by
  subst ers
  field_simp
  ring

/-- The cap's share of the sphere's area, 1 − H0/(2·rs), equals 1/(1 + 4α²), where α = H0/W0 is the aspect ratio of the via. -/
theorem cap_area_share_eq_aspect_ratio_formula (H0 W0 rs : ℝ) (hH0 : 0 < H0) (hW0 : 0 < W0)
    (ers : rs = (H0 ^ 2 + W0 ^ 2 / 4) / (2 * H0)) :
    1 - H0 / (2 * rs) = 1 / (1 + 4 * (H0 / W0) ^ 2) := by
  subst ers
  field_simp
  ring

end DirectFluxOfSputteredAtomsAt
